import Mathlib

/-!
# Wave transit times, natural frequencies and static deflection of a wire running between two rollers

A uniform, perfectly flexible wire under constant tension T runs along its axis between two fixed rollers, with small transverse displacements and no damping. The span length is ell, the mass per length ms, the running speed v, and the wave speed relative to the wire u = √(T/ms); b = v/u. For v < u, waves travel downstream at u + v and upstream at u − v. Mode n (physically a positive integer, here any positive real) has angular frequency om = nπ(u² − v²)/(ell·u), which is 2πn divided by the round-trip time. Teff = ms·u² − ms·v² is the tension minus the centrifugal term. A steady, uniform transverse load p per length deflects the wire by p·x·(ell − x)/(2·Teff) at distance x from the upstream roller. The theorems take these expressions as given and verify algebraic consequences.
-/

open Real

namespace WaveTransitTimesNaturalFrequenciesAnd

/-- The downstream transit time ell/(u + v) and the upstream transit time ell/(u − v) add up to the round-trip time 2·ell·u/(u² − v²). -/
theorem round_trip_time (u ell b v : ℝ) (hu : 0 < u) (hell : 0 < ell) (hb : 0 < b) (hne : u - v ≠ 0)
    (hne1 : u ^ 2 - v ^ 2 ≠ 0) (ev : v = b * u) :
    ell / (u + v) + ell / (u - v) = 2 * ell * u / (u ^ 2 - v ^ 2) := by
  subst ev
  grind

/-- The downstream transit time is shorter than the transit time ell/u on a wire at rest by ell·v/(u·(u + v)). -/
theorem downstream_transit_time_decrease (u ell b v : ℝ) (hu : 0 < u) (hell : 0 < ell) (hb : 0 < b) (ev : v = b * u) :
    ell / u - ell / (u + v) = ell * v / (u * (u + v)) := by
  subst ev
  field_simp
  ring

/-- The upstream transit time minus the transit time ell/u on a wire at rest equals ell·v/(u·(u − v)). -/
theorem upstream_transit_time_increase (u ell b v : ℝ) (hu : 0 < u) (hell : 0 < ell) (hb : 0 < b) (hne : u - v ≠ 0)
    (hne1 : u * (u - v) ≠ 0) (ev : v = b * u) :
    ell / (u - v) - ell / u = ell * v / (u * (u - v)) := by
  subst ev
  grind

/-- The frequency om/(2π) of mode n equals its value for a wire at rest, n·u/(2·ell), multiplied by 1 − b². -/
theorem frequency_eq_rest_frequency_mul_one_sub_speed_ratio_sq (u ell b n v om : ℝ) (hu : 0 < u) (hell : 0 < ell) (hb : 0 < b) (hn : 0 < n)
    (ev : v = b * u) (eom : om = n * π * (u ^ 2 - v ^ 2) / (ell * u)) :
    om / (2 * π) = n * u / (2 * ell) * (1 - b ^ 2) := by
  subst eom ev
  field_simp

/-- The wavenumber om/(u − v) of the upstream wave in mode n equals nπ(1 + b)/ell. -/
theorem upstream_wavenumber (u ell b n v om : ℝ) (hu : 0 < u) (hell : 0 < ell) (hb : 0 < b) (hn : 0 < n)
    (hne : u - v ≠ 0) (ev : v = b * u) (eom : om = n * π * (u ^ 2 - v ^ 2) / (ell * u)) :
    om / (u - v) = n * π * (1 + b) / ell := by
  subst eom ev
  grind

/-- The wavenumber om/(u + v) of the downstream wave in mode n equals nπ(1 − b)/ell. -/
theorem downstream_wavenumber (u ell b n v om : ℝ) (hu : 0 < u) (hell : 0 < ell) (hb : 0 < b) (hn : 0 < n)
    (ev : v = b * u) (eom : om = n * π * (u ^ 2 - v ^ 2) / (ell * u)) :
    om / (u + v) = n * π * (1 - b) / ell := by
  subst eom ev
  field_simp
  ring

/-- For nonzero Teff, the parabolic static deflection under the uniform load p, evaluated at midspan and divided by p, equals ell²/(8·Teff). -/
theorem midspan_deflection_per_unit_load (u ell ms p b v Teff : ℝ) (hu : 0 < u) (hell : 0 < ell) (hms : 0 < ms) (hp : 0 < p)
    (hb : 0 < b) (hne : 2 * (ms * u ^ 2 - ms * (b * u) ^ 2) ≠ 0) (hne1 : 8 * Teff ≠ 0)
    (ev : v = b * u) (eTeff : Teff = ms * u ^ 2 - ms * v ^ 2) :
    p * (ell / 2) * (ell - ell / 2) / (2 * (ms * u ^ 2 - ms * (b * u) ^ 2)) / p = ell ^ 2 / (8 * Teff) := by
  subst eTeff ev
  field_simp
  ring

end WaveTransitTimesNaturalFrequenciesAnd
